import Mathlib

/-!
# Biexciton luminescence and two-photon resonance

Two excitons, each of mass M and rest energy EXs, bind into a biexciton with binding energy Ebs. The biexciton decays into one exciton and a photon, or is created from the ground state by two photons of equal energy. Photon wavevectors are neglected. The attraction between the excitons has zero range, so the bound state is an s-wave with relative wavefunction √(kap/(2π))·e^(−kap·r)/r at separation r, where kap = √(M·Ebs)/hb and hb is the reduced Planck constant. K is the total wavevector of the pair, and k is half the difference of the two exciton wavevectors. Where both appear, they lie along one line.
-/

open Real

namespace BiexcitonLuminescenceAndTwoPhotonResonance

/-- For two excitons with wavevectors K/2 + k and K/2 − k along one line, the kinetic energy is the sum of a term for the motion of the pair as a whole and a term for the relative motion. -/
theorem pair_kinetic_energy_eq_total_add_relative (M K k hb : ℝ) (hM : 0 < M) (hK : 0 < K) (hk : 0 < k) (hhb : 0 < hb) :
    hb ^ 2 / (2 * M) * ((K / 2 + k) ^ 2 + (K / 2 - k) ^ 2) = hb ^ 2 * K ^ 2 / (4 * M) + hb ^ 2 * k ^ 2 / M := by
  ring

/-- The energy of a biexciton with wavevector K minus that of an exciton with the same wavevector equals EXs − Ebs minus the kinetic energy of the biexciton. -/
theorem biexciton_sub_exciton_energy (M K hb EXs Ebs : ℝ) (hM : 0 < M) (hK : 0 < K) (hhb : 0 < hb) (hEXs : 0 < EXs)
    (hEbs : 0 < Ebs) :
    2 * EXs - Ebs + hb ^ 2 * K ^ 2 / (4 * M) - (EXs + hb ^ 2 * K ^ 2 / (2 * M)) = EXs - Ebs - hb ^ 2 * K ^ 2 / (4 * M) := by
  ring

/-- The squared Fourier integral of the relative wavefunction at wavevector K/2 equals 8π/kap³ divided by (1 + ε/E)². Here ε is the kinetic energy of the biexciton and E = hb²·kap²/M is its binding energy. -/
theorem bound_state_fourier_sq_at_half_wavevector (M K kap hb : ℝ) (hM : 0 < M) (hK : 0 < K) (hkap : 0 < kap) (hhb : 0 < hb) :
    kap / (2 * π) * (4 * π / (kap ^ 2 + K ^ 2 / 4)) ^ 2 = 8 * π / kap ^ 3 / (1 + hb ^ 2 * K ^ 2 / (4 * M) / (hb ^ 2 * kap ^ 2 / M)) ^ 2 := by
  field_simp
  ring

/-- When the photon energy is half the biexciton energy at rest, twice the inverse of the exciton energy minus the photon energy equals 4/Ebs. -/
theorem two_path_energy_factor_at_two_photon_resonance (EXs Ebs : ℝ) (hEXs : 0 < EXs) (hEbs : 0 < Ebs) (hne : EXs - (2 * EXs - Ebs) / 2 ≠ 0) :
    2 / (EXs - (2 * EXs - Ebs) / 2) = 4 / Ebs := by
  ring

end BiexcitonLuminescenceAndTwoPhotonResonance
